import Mathlib

/-!
# Stability limit of EWMA run-to-run control with metrology delay

A run-to-run controller with model gain Gs, target T0 and offset estimate ah sets the recipe u = (T0 − ah)/Gs; the process returns y = Bs·u + aa, with gain Bs and constant offset aa (all positive scalars). The error is e = y − T0. The estimate is an exponentially weighted moving average (EWMA) with weight L; yd and ad are the result and the estimate d runs earlier. Pairing yd with the current recipe gives the characteristic equation zᵈ(z−1) = −g·exp(iθ); in a multivariable loop, g·exp(iθ) is L times an eigenvalue of BG⁻¹ (process and model gain matrices). With effective lag t = d + ½ and x = |θ| < π/2, the stability limit on the loop gain g is 2·sin((π/2−x)/(2t)). In the logarithmic derivative, w = ln z; in the factorization, w = 5z/4.
-/

open Real

namespace StabilityLimitOfEwmaRunTo

/-- In a scalar loop at constant offset, if the EWMA update pairs the delayed result with the current recipe, the error in run k+1 is e(k+1) = e(k) − L·(Bs/Gs)·e(k−d). -/
theorem error_recursion_with_current_recipe (Bs Gs T0 ah aa yd L : ℝ) (hBs : 0 < Bs) (hGs : 0 < Gs) (hT0 : 0 < T0) (hah : 0 < ah)
    (haa : 0 < aa) (hyd : 0 < yd) (hL : 0 < L) :
    Bs * (T0 - ((1 - L) * ah + L * (yd - (T0 - ah)))) / Gs + aa - T0 = Bs * (T0 - ah) / Gs + aa - T0 - L * Bs / Gs * (yd - T0) := by
  ring

/-- In a scalar loop at constant offset, if the EWMA update instead pairs the delayed result with the recipe that produced it, the error in run k+1 is e(k+1) = (1 − L)·e(k) + L·(1 − Bs/Gs)·e(k−d). -/
theorem error_recursion_with_delayed_recipe (Bs Gs T0 ah ad aa L : ℝ) (hBs : 0 < Bs) (hGs : 0 < Gs) (hT0 : 0 < T0) (hah : 0 < ah)
    (had : 0 < ad) (haa : 0 < aa) (hL : 0 < L) :
    Bs / Gs * (T0 - (1 - L) * ah - L * ((Bs / Gs - 1) * (T0 - ad) + aa)) + aa - T0 = (1 - L) * (Bs / Gs * (T0 - ah) + aa - T0) + L * (1 - Bs / Gs) * (Bs / Gs * (T0 - ad) + aa - T0) := by
  ring

/-- For real w > 0, the logarithm of 2·exp(t·w)·sinh(w/2), the left side of the characteristic equation at z = exp(w), has the derivative t + ½·coth(w/2) with respect to w. -/
theorem log_derivative_of_characteristic_left_side (w t : ℝ) (hw : 0 < w) (ht : 0 < t) :
    deriv (fun w ↦ log (2 * exp (t * w) * sinh (w / 2))) w = t + cosh (w / 2) / (2 * sinh (w / 2)) := by
  have hder : HasDerivAt (fun w ↦ log (2 * exp (t * w) * sinh (w / 2))) _ w :=
    ((((hasDerivAt_id' _).const_mul t).exp.const_mul 2).fun_mul ((hasDerivAt_id' _).div_const 2).sinh).log (by positivity)
  rw [hder.deriv]
  field_simp

/-- The expression 2·sin((π/2 − x)/(2t)) for the limiting loop gain has the derivative −cos(π/(4t))/t with respect to the phase magnitude x at x = 0. -/
theorem slope_of_gain_limit_at_zero_phase (t : ℝ) (ht : 0 < t) :
    deriv (fun x ↦ 2 * sin ((π / 2 - x) / (2 * t))) 0 = (-cos (π / (4 * t))) / t := by
  have hder : HasDerivAt (fun x ↦ 2 * sin ((π / 2 - x) / (2 * t))) _ 0 :=
    (((hasDerivAt_id' _).const_sub (π / 2)).div_const (2 * t)).sin.const_mul 2
  rw [hder.deriv]
  ring

/-- For a delay of four runs, zero phase and loop gain g = 4⁴/5⁵, the characteristic polynomial z⁴(z − 1) + g at z = 4w/5, w > 0, equals g·(w − 1)²·(1 + 2w + 3w² + 4w³). It thus has a double root at w = 1, that is, at z = 4/5. -/
theorem characteristic_polynomial_double_root_at_delay_four (w : ℝ) (hw : 0 < w) :
    (4 * w / 5) ^ 4 * (4 * w / 5 - 1) + 4 ^ 4 / 5 ^ 5 = 4 ^ 4 / 5 ^ 5 * (w - 1) ^ 2 * (1 + 2 * w + 3 * w ^ 2 + 4 * w ^ 3) := by
  ring

end StabilityLimitOfEwmaRunTo
